import Mathlib

/-!
# Antimony coverage and band-gap rise in GaInP growth

During growth of GaInP, Sb and P from the vapour exchange on equivalent, independent surface sites, each holding one or the other. u is the rate constant for Sb replacing P, w that for P replacing Sb; a and b are the vapour activities of Sb and P. The Sb coverage is y0 at time zero, th at time t and thInf in the steady state.

Cation order lowers the band gap by an amount proportional to the square of the mean order. Sites under P give their cations a fixed order, sites under Sb none, all ordered groups share one registry, and no Sb is buried. With k = u/w the exchange constant and z = a/b the vapour ratio, 1 − 1/(1 + k z)² is the gap rise caused by Sb, divided by the gap lowering in the Sb-free film.
-/

open Real

namespace AntimonyCoverageAndBandGapRise

/-- The Sb coverage that relaxes exponentially from y0 to thInf satisfies the exchange rate law: its time derivative is the rate of Sb arrival, u a (1 − th), minus the rate of Sb loss, w b th. -/
theorem exponential_relaxation_satisfies_exchange_rate_law (u w a b t y0 thInf th : ℝ) (hu : 0 < u) (hw : 0 < w) (ha : 0 < a) (hb : 0 < b)
    (ht : 0 < t) (hy0 : 0 < y0) (ethInf : thInf = u * a / (u * a + w * b))
    (eth : th = thInf + (y0 - thInf) * exp ((-(u * a + w * b)) * t)) :
    deriv (fun t ↦ u * a / (u * a + w * b) + (y0 - u * a / (u * a + w * b)) * exp ((-(u * a + w * b)) * t)) t = u * a * (1 - th) - w * b * th := by
  subst eth ethInf
  have hder : HasDerivAt (fun t ↦ u * a / (u * a + w * b) + (y0 - u * a / (u * a + w * b)) * exp ((-(u * a + w * b)) * t)) _ t :=
    (((hasDerivAt_id' _).const_mul (-(u * a + w * b))).exp.const_mul (y0 - u * a / (u * a + w * b))).const_add (u * a / (u * a + w * b))
  rw [hder.deriv]
  field_simp
  ring

/-- The steady Sb coverage u a/(u a + w b) equals K r/(1 + K r), where K = u/w is the exchange constant and r = a/b is the vapour ratio. -/
theorem steady_coverage_from_exchange_constant_and_vapour_ratio (u w a b thInf : ℝ) (hu : 0 < u) (hw : 0 < w) (ha : 0 < a) (hb : 0 < b)
    (ethInf : thInf = u * a / (u * a + w * b)) :
    thInf = u / w * (a / b) / (1 + u / w * (a / b)) := by
  subst ethInf
  field_simp
  ring

/-- At a fixed vapour ratio z, the derivative of the relative gap rise 1 − 1/(1 + k z)² with respect to the exchange constant k is 2z/(1 + k z)³. -/
theorem deriv_relative_gap_rise_wrt_exchange_constant (k z : ℝ) (hk : 0 < k) (hz : 0 < z) :
    deriv (fun k ↦ 1 - 1 / (1 + k * z) ^ 2) k = 2 * z / (1 + k * z) ^ 3 := by
  have hder : HasDerivAt (fun k ↦ 1 - 1 / (1 + k * z) ^ 2) _ k :=
    ((hasDerivAt_const _ 1).fun_div ((((hasDerivAt_id' _).mul_const z).const_add 1).fun_pow 2) (by positivity)).const_sub 1
  rw [hder.deriv]
  field_simp
  ring

end AntimonyCoverageAndBandGapRise
